import Mathlib

/-!
# Oxide-trap noise in a MOSFET: trap occupancy, depth integral and mobility factor

Oxide traps in an n-channel MOSFET capture and release electrons, shifting the flat-band voltage and changing the mobility. The traps switch independently and have Fermi–Dirac occupancy p = 1/(1 + exp(en/kt)), where en is the trap energy measured from the Fermi level and kt is Boltzmann's constant times temperature. A trap at depth zz has relaxation time τ = tz·exp(zz/ll), with tz the relaxation time at the interface and ll the tunnelling length. Its occupancy spectrum at angular frequency om is p(1 − p)·4τ/(1 + om²τ²).

For acceptor-like traps with scattering coefficient α, the mobility change multiplies the drain-current fluctuation by 1 + α·xx. Here xx = μ·C_ox·I_d/g_m is a conductance formed from mobility, oxide capacitance per area, drain current and transconductance. For a bias-dependent coefficient α = al + bq/xx, al is the constant part and bq is a dimensionless constant.
-/

open Real

namespace OxideTrapNoiseInAMosfet

/-- For the Fermi–Dirac occupancy p at positive kt, the product p(1 − p) equals −kt times the derivative of p with respect to the trap energy en. -/
theorem fermi_dirac_variance_eq_neg_kt_mul_deriv (en kt : ℝ) (hkt : 0 < kt) :
    1 / (1 + exp (en / kt)) * (1 - 1 / (1 + exp (en / kt))) = (-kt) * deriv (fun en ↦ 1 / (1 + exp (en / kt))) en := by
  have hder : HasDerivAt (fun en ↦ 1 / (1 + exp (en / kt))) _ en :=
    (hasDerivAt_const _ 1).fun_div (((hasDerivAt_id' _).div_const kt).exp.const_add 1) (by positivity)
  rw [hder.deriv]
  field_simp
  ring

/-- For positive om, tz, ll and zz, with τ = tz·exp(zz/ll), the derivative of (4·ll/om)·arctan(om·τ) with respect to the depth zz is the Lorentzian 4τ/(1 + om²τ²). -/
theorem depth_deriv_arctan_eq_trap_lorentzian (om tz ll zz : ℝ) (hom : 0 < om) (htz : 0 < tz) (hll : 0 < ll) (hzz : 0 < zz) :
    deriv (fun zz ↦ 4 * ll / om * arctan (om * tz * exp (zz / ll))) zz = 4 * tz * exp (zz / ll) / (1 + (om * tz * exp (zz / ll)) ^ 2) := by
  have hder : HasDerivAt (fun zz ↦ 4 * ll / om * arctan (om * tz * exp (zz / ll))) _ zz :=
    (((hasDerivAt_id' _).div_const ll).exp.const_mul (om * tz)).arctan.const_mul (4 * ll / om)
  rw [hder.deriv]
  field_simp

/-- For the scattering coefficient α = al + bq/xx with positive al, bq and xx, the factor 1 + α·xx equals 1 + bq times the same factor with the constant coefficient al/(1 + bq) in place of α. -/
theorem mobility_factor_affine_for_bias_dependent_scattering (al xx bq : ℝ) (hal : 0 < al) (hxx : 0 < xx) (hbq : 0 < bq) :
    1 + (al + bq / xx) * xx = (1 + bq) * (1 + al * xx / (1 + bq)) := by
  field_simp
  ring

end OxideTrapNoiseInAMosfet
